import Mathlib

/-!
# Residual chloride in a trench during the water pulse of HfCl₄/H₂O atomic layer deposition

In the water pulse of atomic layer deposition from HfCl₄ and H₂O, surface chloride reacts by M–Cl + H₂O ⇌ M–OH + HCl (M is hafnium). Sites are equivalent and independent, gases ideal. With chloride fraction th, water and HCl pressures pw and ph, and forward and reverse rate constants kf and kr, the net removal rate per site is r = kf·pw·th − kr·ph·(1 − th). In the time-dependent statement, t is time and th the initial fraction. The equilibrium constant is kk = kf/kr.

In a closed-end trench with quasi-steady gas and constant water and HCl diffusivities dw and dh, pp = dw·pw + dh·ph is uniform, so y = dh·ph/pp fixes both local pressures.

In the linearization, ee·a1, ee·a2 and ee·a3 are the departures of water pressure, chloride fraction and HCl pressure from pw, th and ph.
-/

open Real

namespace ResidualChlorideInATrenchDuring

/-- The net removal rate equals Γ·(th − θ_eq), where Γ = kf·pw + kr·ph and θ_eq = 1/(1 + (kf/kr)·pw/ph) is the equilibrium chloride fraction, called the chloride floor. -/
theorem net_rate_proportional_to_excess_over_chloride_floor (pw ph kf kr th : ℝ) (hpw : 0 < pw) (hph : 0 < ph) (hkf : 0 < kf) (hkr : 0 < kr)
    (hth : 0 < th) :
    kf * pw * th - kr * ph * (1 - th) = (kf * pw + kr * ph) * (th - 1 / (1 + kf / kr * pw / ph)) := by
  field_simp
  ring

/-- At fixed pressures, the time derivative of θ_eq + (th − θ_eq)·exp(−Γt) equals minus the net removal rate at the initial fraction th, times exp(−Γt). Here Γ = kf·pw + kr·ph and θ_eq is the chloride floor. -/
theorem time_derivative_of_exponential_relaxation_to_floor (t pw ph kf kr th : ℝ) (ht : 0 < t) (hpw : 0 < pw) (hph : 0 < ph) (hkf : 0 < kf)
    (hkr : 0 < kr) (hth : 0 < th) :
    deriv (fun t ↦ 1 / (1 + kf * pw / (kr * ph)) + (th - 1 / (1 + kf * pw / (kr * ph))) * exp ((-(kf * pw + kr * ph)) * t)) t = (-(kf * pw * th - kr * ph * (1 - th))) * exp ((-(kf * pw + kr * ph)) * t) := by
  have hder : HasDerivAt (fun t ↦ 1 / (1 + kf * pw / (kr * ph)) + (th - 1 / (1 + kf * pw / (kr * ph))) * exp ((-(kf * pw + kr * ph)) * t)) _ t :=
    (((hasDerivAt_id' _).const_mul (-(kf * pw + kr * ph))).exp.const_mul (th - 1 / (1 + kf * pw / (kr * ph)))).const_add (1 / (1 + kf * pw / (kr * ph)))
  rw [hder.deriv]
  field_simp
  ring

/-- With water pressure pp·(1 − y)/dw and HCl pressure pp·y/dh, the chloride floor equals y/(y + κ·(1 − y)), where κ = kk·dh/dw. -/
theorem chloride_floor_in_terms_of_local_composition (pp dw dh kk y : ℝ) (hpp : 0 < pp) (hdw : 0 < dw) (hdh : 0 < dh) (hkk : 0 < kk)
    (hy : 0 < y) (hne : 1 + kk * (pp * (1 - y) / dw) / (pp * y / dh) ≠ 0)
    (hne1 : y + kk * dh / dw * (1 - y) ≠ 0) :
    1 / (1 + kk * (pp * (1 - y) / dw) / (pp * y / dh)) = y / (y + kk * dh / dw * (1 - y)) := by
  field_simp

/-- When the water pressure, chloride fraction and HCl pressure are shifted by ee·a1, ee·a2 and ee·a3, the derivative of the net removal rate with respect to ee at ee = 0 is (kf·pw + kr·ph)·a2 + kf·th·a1 − kr·(1 − th)·a3. -/
theorem first_order_change_of_net_rate (pw ph kf kr th a1 a2 a3 : ℝ) (hpw : 0 < pw) (hph : 0 < ph) (hkf : 0 < kf) (hkr : 0 < kr)
    (hth : 0 < th) :
    deriv (fun ee ↦ kf * (pw + ee * a1) * (th + ee * a2) - kr * (ph + ee * a3) * (1 - th - ee * a2)) 0 = (kf * pw + kr * ph) * a2 + kf * th * a1 - kr * (1 - th) * a3 := by
  have hder : HasDerivAt (fun ee ↦ kf * (pw + ee * a1) * (th + ee * a2) - kr * (ph + ee * a3) * (1 - th - ee * a2)) _ 0 :=
    (((((hasDerivAt_id' _).mul_const a1).const_add pw).const_mul kf).fun_mul (((hasDerivAt_id' _).mul_const a2).const_add th)).fun_sub (((((hasDerivAt_id' _).mul_const a3).const_add ph).const_mul kr).fun_mul (((hasDerivAt_id' _).mul_const a2).const_sub (1 - th)))
  rw [hder.deriv]
  ring

end ResidualChlorideInATrenchDuring
